import Mathlib

/-!
# Occupation probabilities and mean-field errors of a one-level quantum dot

A quantum dot with one spin-degenerate level of energy v (measured from the chemical potential) is in equilibrium with a lead. The on-site repulsion is u > 0, the thermal energy is t = k_BT > 0, and the mean occupation is n. Define x = n − 1, w = exp(−u/t) and Rr = √(x² + w(1 − x²)).

With single-occupation probability s, normalisation and fixed n give the probabilities (1 − s + x)/2 of double occupation and (1 − s − x)/2 of an empty dot. The free-energy-minimising s is taken as given: smin = (1 − x²)/(1 + Rr). The corresponding closed forms are p2m (doubly occupied) and p0m (empty).

In the spin-restricted mean-field approximation, the interaction energy is u·n²/4 and the charge susceptibility −dn/dv is 1/(u/2 + 2t/(1 − x²)). The symbol q is the fractional part of n.
-/

open Real

namespace OccupationProbabilitiesAndMeanFieldErrors

/-- At single-occupation probability smin, the probability of double occupation, (1 − smin + x)/2, equals p2m = (1 + x)(Rr + x)/(2(1 + Rr)). -/
theorem double_occupation_probability_closed_form (u t n w x Rr p2m smin : ℝ) (hu : 0 < u) (ht : 0 < t) (hn : 0 < n)
    (hne : 2 * (1 + Rr) ≠ 0) (hne1 : 1 + Rr ≠ 0) (ew : w = exp ((-u) / t)) (ex : x = n - 1)
    (eRr : Rr = √(x ^ 2 + w * (1 - x ^ 2)))
    (ep2m : p2m = (1 + x) * (Rr + x) / (2 * (1 + Rr)))
    (esmin : smin = (1 - x ^ 2) / (1 + Rr)) :
    (1 - smin + (n - 1)) / 2 = p2m := by
  subst esmin ep2m eRr ex ew
  field_simp
  ring

/-- At single-occupation probability smin, the probability that the dot is empty, (1 − smin − x)/2, equals p0m = (1 − x)(Rr − x)/(2(1 + Rr)). -/
theorem empty_dot_probability_closed_form (u t n w x Rr p0m smin : ℝ) (hu : 0 < u) (ht : 0 < t) (hn : 0 < n)
    (hne : 2 * (1 + Rr) ≠ 0) (hne1 : 1 + Rr ≠ 0) (ew : w = exp ((-u) / t)) (ex : x = n - 1)
    (eRr : Rr = √(x ^ 2 + w * (1 - x ^ 2)))
    (ep0m : p0m = (1 - x) * (Rr - x) / (2 * (1 + Rr)))
    (esmin : smin = (1 - x ^ 2) / (1 + Rr)) :
    (1 - smin - (n - 1)) / 2 = p0m := by
  subst esmin ep0m eRr ex ew
  field_simp
  ring

/-- At occupation n = q, the straight line through the mean-field interaction energies 0 at n = 0 and u/4 at n = 1 exceeds the mean-field interaction energy u·q²/4 by u·q(1 − q)/4. -/
theorem mean_field_energy_below_chord_from_zero_to_one_electron (u q : ℝ) (hu : 0 < u) (hq : 0 < q) :
    q * u / 4 - u * q ^ 2 / 4 = u * q * (1 - q) / 4 := by
  ring

/-- At occupation n = 1 + q, the straight line through the mean-field interaction energies u/4 at n = 1 and u at n = 2 exceeds the mean-field interaction energy u(1 + q)²/4 by u·q(1 − q)/4. -/
theorem mean_field_energy_below_chord_from_one_to_two_electrons (u q : ℝ) (hu : 0 < u) (hq : 0 < q) :
    (1 - q) * u / 4 + q * u - u * (1 + q) ^ 2 / 4 = u * q * (1 - q) / 4 := by
  ring

/-- For two identical, uncoupled dots holding half an electron each, the mean-field interaction energies add up to u/8. -/
theorem mean_field_energy_of_electron_shared_equally_by_two_dots (u : ℝ) (hu : 0 < u) :
    u * (1 / 2) ^ 2 / 4 + u * (1 - 1 / 2) ^ 2 / 4 = u / 8 := by
  ring

/-- At n = 1, the mean-field charge susceptibility 1/(u/2 + 2t/(1 − (n − 1)²)) equals 2/(u + 4t). -/
theorem mean_field_susceptibility_at_half_filling (u t : ℝ) (hu : 0 < u) (ht : 0 < t) (hne : u / 2 + 2 * t / (1 - (1 - 1) ^ 2) ≠ 0)
    (hne1 : 1 - (1 - 1) ^ 2 ≠ 0) :
    1 / (u / 2 + 2 * t / (1 - (1 - 1) ^ 2)) = 2 / (u + 4 * t) := by
  field_simp
  ring

end OccupationProbabilitiesAndMeanFieldErrors
